import Mathlib

/-!
# Copper filament in hafnium oxide: surface diffusion and compliance current

A cylindrical Cu filament of radius r bridges an HfO₂ film of thickness Ls. With the bias off, surface diffusion at uniform temperature T can break it up. The interface energy is isotropic.

An axisymmetric ripple of wavenumber q has x = q·r. Its amplitude grows at the rate (B/r⁴)·x²(1 − x²), where B is the surface-diffusion coefficient of the shape evolution (length⁴/time). The electrodes allow only whole numbers of half waves in the film, so no ripple grows if r ≥ Ls/π.

Surface atoms hop with activation energy Es, and be = 1/(k_B·T). With the other parameters independent of temperature, the retention time is proportional to exp(Es·be)/be.

Forming stops at the compliance current Is and the fixed voltage Vs. The resistance is rs·Ls/(πr²) for the cylinder plus rs/(2r) for its two ends together, where rs is the resistivity.
-/

open Real

namespace CopperFilamentInHafniumOxideSurface

/-- The ripple growth rate in units of B/r⁴, x²(1 − x²), equals 1/4 minus the square of x² − 1/2. -/
theorem ripple_growth_rate_completed_square (x : ℝ) (hx : 0 < x) :
    x ^ 2 * (1 - x ^ 2) = 1 / 4 - (x ^ 2 - 1 / 2) ^ 2 := by
  ring

/-- The derivative of ln(exp(Es·be)/be) with respect to be = 1/(k_B·T) is Es − 1/be. The apparent activation energy of the retention time is thus the hop energy minus k_B·T. -/
theorem apparent_activation_energy_of_retention_time (be Es : ℝ) (hbe : 0 < be) (hEs : 0 < Es) :
    deriv (fun be ↦ log (exp (Es * be) / be)) be = Es - 1 / be := by
  have hder : HasDerivAt (fun be ↦ log (exp (Es * be) / be)) _ be :=
    (((hasDerivAt_id' _).const_mul Es).exp.fun_div (hasDerivAt_id' _) (by positivity)).log (by positivity)
  rw [hder.deriv]
  field_simp

/-- The derivative of ln Is with respect to ln r, at fixed voltage, resistivity and film thickness, is (4 + πr/Ls)/(2 + πr/Ls). -/
theorem log_log_slope_of_current_in_radius (r Ls rs Vs Is : ℝ) (hr : 0 < r) (hLs : 0 < Ls) (hrs : 0 < rs) (hVs : 0 < Vs)
    (eIs : Is = Vs / (rs * Ls / (π * r ^ 2) + rs / (2 * r))) :
    r * deriv (fun r ↦ Vs / (rs * Ls / (π * r ^ 2) + rs / (2 * r))) r / Is = (4 + π * r / Ls) / (2 + π * r / Ls) := by
  subst eIs
  have hder : HasDerivAt (fun r ↦ Vs / (rs * Ls / (π * r ^ 2) + rs / (2 * r))) _ r :=
    (hasDerivAt_const _ Vs).fun_div (((hasDerivAt_const _ (rs * Ls)).fun_div (((hasDerivAt_id' _).fun_pow 2).const_mul π) (by positivity)).fun_add ((hasDerivAt_const _ rs).fun_div ((hasDerivAt_id' _).const_mul 2) (by positivity))) (by positivity)
  rw [hder.deriv]
  field_simp
  ring

/-- At the filament radius Ls/π, the compliance current is 2·Vs·Ls/(3π·rs). -/
theorem compliance_current_at_stability_limit (Ls rs Vs : ℝ) (hLs : 0 < Ls) (hrs : 0 < rs) (hVs : 0 < Vs) :
    Vs / (rs * Ls / (π * (Ls / π) ^ 2) + rs / (2 * (Ls / π))) = 2 * Vs * Ls / (3 * π * rs) := by
  field_simp
  ring

end CopperFilamentInHafniumOxideSurface
